import Mathlib

/-!
# Convention dependence of pressure in charged periodic cells

A periodic cell of volume Om holds mc atoms and a defect of charge number w > 0, neutralised by a uniform background. Two model codes, A and B, each set the cell average of their local potential to zero. Their potentials differ by a constant outside rigid atomic cores and by an additional u(r) inside them; s1 > 0 is the integral of u over one core. Relative to the potential outside the cores, the electron levels agree. From A to B, levels therefore shift by −mc·s1/Om and the charged cell's energy by w·mc·s1/Om, up to a constant. The valence-band edge in code A is taken as e0·log Om, up to a constant, so e0 is its deformation potential there. For a vacancy, x is the number of lattice sites, x − 1 the number of atoms, and v the volume per site.
-/

open Real

namespace ConventionDependenceOfPressureInCharged

/-- The energy shift w·mc·s1/Om between the codes, differentiated with respect to volume and taken with a minus sign, gives the pressure shift w·mc·s1/Om². -/
theorem pressure_shift_from_energy_shift (Om mc s1 w : ℝ) (hOm : 0 < Om) (hmc : 0 < mc) (hs1 : 0 < s1) (hw : 0 < w) :
    -deriv (fun Om ↦ w * mc * s1 / Om) Om = w * mc * s1 / Om ^ 2 := by
  have hder : HasDerivAt (fun Om ↦ w * mc * s1 / Om) _ Om :=
    (hasDerivAt_const _ (w * mc * s1)).fun_div (hasDerivAt_id' _) (by positivity)
  rw [hder.deriv]
  ring

/-- The volume times the volume derivative of the level shift −mc·s1/Om is mc·s1/Om. This is the shift of the band-edge deformation potential from code A to code B. -/
theorem deformation_potential_shift (Om mc s1 : ℝ) (hOm : 0 < Om) (hmc : 0 < mc) (hs1 : 0 < s1) :
    Om * deriv (fun Om ↦ (-mc) * s1 / Om) Om = mc * s1 / Om := by
  have hder : HasDerivAt (fun Om ↦ (-mc) * s1 / Om) _ Om :=
    (hasDerivAt_const _ ((-mc) * s1)).fun_div (hasDerivAt_id' _) (by positivity)
  rw [hder.deriv]
  field_simp
  ring

/-- When the energy shift of the charged cell is added to w times the band edge of code B, minus the volume derivative of the sum is −w·e0/Om, with no contribution from s1. -/
theorem core_terms_cancel_in_reservoir_pressure (Om mc s1 w e0 : ℝ) (hOm : 0 < Om) (hmc : 0 < mc) (hs1 : 0 < s1) (hw : 0 < w)
    (he0 : 0 < e0) :
    -deriv (fun Om ↦ w * mc * s1 / Om + w * (e0 * log Om - mc * s1 / Om)) Om = (-w) * e0 / Om := by
  have hder : HasDerivAt (fun Om ↦ w * mc * s1 / Om + w * (e0 * log Om - mc * s1 / Om)) _ Om :=
    ((hasDerivAt_const _ (w * mc * s1)).fun_div (hasDerivAt_id' _) (by positivity)).fun_add (((((hasDerivAt_id' _).log (by positivity)).const_mul e0).fun_sub ((hasDerivAt_const _ (mc * s1)).fun_div (hasDerivAt_id' _) (by positivity))).const_mul w)
  rw [hder.deriv]
  ring

/-- The energy shift of a charged vacancy cell with x − 1 atoms and the reservoir shift from an unaligned perfect cell with x atoms and the same volume add up to −w·s1/(x·v). -/
theorem vacancy_remainder_without_alignment (s1 w x v : ℝ) (hs1 : 0 < s1) (hw : 0 < w) (hx : 0 < x) (hv : 0 < v) :
    w * (x - 1) * s1 / (x * v) - w * x * s1 / (x * v) = (-w) * s1 / (x * v) := by
  ring

end ConventionDependenceOfPressureInCharged
